import Mathlib

/-!
# Oxide field and gate depletion in a MOS capacitor

A capacitor has a charge-free SiO₂ film of thickness tt between p-type silicon and an n+ polysilicon gate with donor density N. At positive gate voltage, a gate layer next to the oxide is taken to be empty of electrons. The voltage drop in the gate is then aa·E², where E is the magnitude of the oxide field and aa = ε_ox²/(2qε_Si N), with absolute permittivities and the elementary charge q. The voltage uu is the gate voltage minus the flat-band voltage and the substrate band bending. It divides as uu = aa·E² + tt·E, and ee is the positive root E of this equation. Electrons remaining in the layer add a small constant voltage θ to the gate drop at given field. At fixed uu, this lowers the field, to first order, by θ/(tt + 2·aa·ee).
-/

open Real

namespace OxideFieldAndGateDepletionIn

/-- The derivative of the empty-layer oxide field (√(tt² + 4·aa·uu) − tt)/(2·aa) with respect to the voltage uu is 1/√(tt² + 4·aa·uu). -/
theorem deriv_oxide_field_wrt_voltage (aa tt uu : ℝ) (haa : 0 < aa) (htt : 0 < tt) (huu : 0 < uu) :
    deriv (fun uu ↦ (√(tt ^ 2 + 4 * aa * uu) - tt) / (2 * aa)) uu = 1 / √(tt ^ 2 + 4 * aa * uu) := by
  have hder : HasDerivAt (fun uu ↦ (√(tt ^ 2 + 4 * aa * uu) - tt) / (2 * aa)) _ uu :=
    (((((hasDerivAt_id' _).const_mul (4 * aa)).const_add (tt ^ 2)).sqrt (by positivity)).sub_const tt).div_const (2 * aa)
  rw [hder.deriv]
  field_simp
  ring

/-- If the fraction 2·aa·ee/(tt + 2·aa·ee) of the added voltage θ is offset by the fall of the quadratic gate drop, the fraction left as a net rise of the gate drop is tt/(tt + 2·aa·ee). -/
theorem net_gate_drop_rise_fraction (aa tt ee : ℝ) (haa : 0 < aa) (htt : 0 < tt) (hee : 0 < ee) :
    1 - 2 * aa * ee / (tt + 2 * aa * ee) = tt / (tt + 2 * aa * ee) := by
  field_simp
  ring

end OxideFieldAndGateDepletionIn
